import Mathlib

/-!
# Temperature rise of a thin wafer under an ion beam with linear cooling

A thin wafer with a single temperature and constant heat capacity per area Cs is irradiated by a constant, uniform ion flux Fs. Each ion's energy Es becomes heat, so the beam power per area is Ps = Fs·Es. The wafer starts at its holder's fixed temperature and loses to it a power per area equal to the constant coefficient hs times the temperature rise. thL is the rise at time tt. thN is the rise when the dose (ions per area) Ns is reached, at time Ns/Fs; xs is that time in units of the cooling time Cs/hs. In the comparison with heat conduction through the thickness, xx is time in units of Cs/hs, and rr is the lowest conduction mode's decay rate multiplied by Cs/hs. The parameters Ps, hs, Cs, Ns, Es, Fs and rr are positive.
-/

open Real

namespace TemperatureRiseOfAThinWafer

/-- At every positive time, the rise thL = (Ps/hs)·(1 − exp(−hs·tt/Cs)) satisfies the energy balance Cs·d(thL)/d(tt) = Ps − hs·thL. -/
theorem thin_wafer_rise_satisfies_energy_balance (Ps hs Cs tt thL : ℝ) (hPs : 0 < Ps) (hhs : 0 < hs) (hCs : 0 < Cs) (htt : 0 < tt)
    (ethL : thL = Ps / hs * (1 - exp ((-hs) * tt / Cs))) :
    Cs * deriv (fun tt ↦ Ps / hs * (1 - exp ((-hs) * tt / Cs))) tt = Ps - hs * thL := by
  subst ethL
  have hder : HasDerivAt (fun tt ↦ Ps / hs * (1 - exp ((-hs) * tt / Cs))) _ tt :=
    ((((hasDerivAt_id' _).const_mul (-hs)).div_const Cs).exp.const_sub 1).const_mul (Ps / hs)
  rw [hder.deriv]
  field_simp
  ring

/-- The thin-wafer rise (Ps/hs)·(1 − exp(−hs·tt/Cs)) is zero at tt = 0. -/
theorem thin_wafer_rise_is_zero_initially (Ps hs Cs : ℝ) (hPs : 0 < Ps) (hhs : 0 < hs) (hCs : 0 < Cs) :
    Ps / hs * (1 - exp ((-hs) * 0 / Cs)) = 0 := by
  norm_num

/-- The product xx·exp(−rr·xx) of scaled time and the lowest mode's decay factor has zero derivative with respect to xx at xx = 1/rr. -/
theorem time_weighted_mode_decay_stationary_at_inverse_rate (rr : ℝ) (hrr : 0 < rr) :
    deriv (fun xx ↦ xx * exp ((-rr) * xx)) (1 / rr) = 0 := by
  have hder : HasDerivAt (fun xx ↦ xx * exp ((-rr) * xx)) _ (1 / rr) :=
    (hasDerivAt_id' _).fun_mul ((hasDerivAt_id' _).const_mul (-rr)).exp
  rw [hder.deriv]
  field_simp
  ring

/-- The thin-wafer rise thN at time Ns/Fs equals the adiabatic rise Ns·Es/Cs times the factor (1 − exp(−xs))/xs, where xs = Ns·hs/(Fs·Cs). -/
theorem final_rise_eq_adiabatic_rise_times_cooling_factor (hs Cs Ns Es Fs thN xs : ℝ) (hhs : 0 < hs) (hCs : 0 < Cs) (hNs : 0 < Ns) (hEs : 0 < Es)
    (hFs : 0 < Fs) (ethN : thN = Fs * Es / hs * (1 - exp ((-hs) * (Ns / Fs) / Cs)))
    (exs : xs = Ns * hs / (Fs * Cs)) :
    thN = Ns * Es / Cs * (1 - exp (-xs)) / xs := by
  subst exs ethN
  field_simp

end TemperatureRiseOfAThinWafer
